import Mathlib

/-!
# Work of forming faceted crystal nuclei, free and on a substrate

A faceted crystal nucleus forms, free or on a flat rigid substrate. Its work is the surface energy minus dg times its volume. Face energies are constant, and edges carry no energy. dg is the free energy released per crystal volume, vw the volume of the Wulff body, whose coordinates are energies per area.

For cuboids, gc is the surface energy per area of every free face and bt the adhesion energy per area. x, y, z are the edges of a free cuboid, and ep scales an added cube of edge 2·gc. xs and zs are the base edge and height of the supported critical cuboid.

For an octahedron truncated by {001} planes and the substrate, p, q and r are the distances from the centre to the uncut octahedron's vertices, the top and side {001} planes, and the contact plane below. S111 is the total {111} area, Vp the volume.
-/

open Real

namespace WorkOfFormingFacetedCrystalNuclei

/-- When a cuboid is enlarged by adding ep times the cube of edge 2·gc, the derivative of its volume with respect to ep at ep = 0 is 2·gc·(x·y + y·z + z·x). This is the surface energy of the original cuboid. -/
theorem deriv_cuboid_volume_eq_surface_energy (gc x y z : ℝ) (hgc : 0 < gc) (hx : 0 < x) (hy : 0 < y) (hz : 0 < z) :
    deriv (fun ep ↦ (x + 2 * gc * ep) * (y + 2 * gc * ep) * (z + 2 * gc * ep)) 0 = 2 * gc * (x * y + y * z + z * x) := by
  have hder : HasDerivAt (fun ep ↦ (x + 2 * gc * ep) * (y + 2 * gc * ep) * (z + 2 * gc * ep)) _ 0 :=
    ((((hasDerivAt_id' _).const_mul (2 * gc)).const_add x).fun_mul (((hasDerivAt_id' _).const_mul (2 * gc)).const_add y)).fun_mul (((hasDerivAt_id' _).const_mul (2 * gc)).const_add z)
  rw [hder.deriv]
  ring

/-- For a Wulff body scaled by the factor 2/dg, the work of formation vw·(3λ² − dg·λ³), with λ the scale factor, equals 4·vw/dg². -/
theorem wulff_nucleus_work_at_critical_scale (dg vw : ℝ) (hdg : 0 < dg) (hvw : 0 < vw) :
    vw * (3 * (2 / dg) ^ 2 - dg * (2 / dg) ^ 3) = 4 * vw / dg ^ 2 := by
  field_simp
  ring

/-- A cuboid on the substrate with base edge 4·gc/dg and height 2·(2·gc − bt)/dg has the work of formation 16·gc²·(2·gc − bt)/dg². -/
theorem supported_cuboid_work_at_critical_size (gc dg bt xs zs : ℝ) (hgc : 0 < gc) (hdg : 0 < dg) (hbt : 0 < bt)
    (exs : xs = 4 * gc / dg) (ezs : zs = 2 * (2 * gc - bt) / dg) :
    gc * (2 * xs * zs + 2 * xs * zs + xs * xs) + (gc - bt) * xs * xs - dg * (xs * xs * zs) = 16 * gc ^ 2 * (2 * gc - bt) / dg ^ 2 := by
  subst ezs exs
  field_simp
  ring

/-- With the given expressions for the face areas and the volume of the truncated octahedron, one third of the sum of each face area times its distance from the centre equals the volume Vp. -/
theorem truncated_octahedron_volume_from_face_areas (p q r S111 Vp : ℝ) (hp : 0 < p) (hq : 0 < q) (hr : 0 < r)
    (eS111 : S111 = 2 * √3 * (2 * p ^ 2 - 5 * (p - q) ^ 2 - (p - r) ^ 2))
    (eVp : Vp = 4 * p ^ 3 / 3 - 10 * (p - q) ^ 3 / 3 - 2 * (p - r) ^ 3 / 3) :
    (10 * q * (p - q) ^ 2 + 2 * r * (p - r) ^ 2 + p * S111 / √3) / 3 = Vp := by
  subst eVp eS111
  field_simp
  ring

end WorkOfFormingFacetedCrystalNuclei
